import Mathlib

/-!
# Parallel replica dynamics for adatom exchange on Al(100)

An Al adatom on a flat Al(100) terrace moves by exchange with surface atoms and is simulated by parallel replica dynamics. M is the number of replicas, treated as a positive real number, and k is the escape rate of a single replica, whose escape times are exponentially distributed. Wall-clock time is measured by the MD time that one replica integrates meanwhile. Each cycle has a dephasing stage of wall-clock time a, which adds no simulated time, a parallel stage of wall-clock time t, which ends at the first escape and adds M·t, and a serial stage of length b, which counts fully as simulated time. Detection and communication take no time. The long-run speed-up, the ratio of total simulated time to total wall-clock time, is then M(1 + kb)/(1 + Mk(a + b)).
-/

open Real

namespace ParallelReplicaDynamicsForAdatomExchange

/-- The derivative of the long-run speed-up M(1 + kb)/(1 + Mk(a + b)) with respect to the number of replicas M is (1 + kb)/(1 + Mk(a + b))². -/
theorem deriv_speedup_wrt_replica_number (M k a b : ℝ) (hM : 0 < M) (hk : 0 < k) (ha : 0 < a) (hb : 0 < b) :
    deriv (fun M ↦ M * (1 + k * b) / (1 + M * k * (a + b))) M = (1 + k * b) / (1 + M * k * (a + b)) ^ 2 := by
  have hder : HasDerivAt (fun M ↦ M * (1 + k * b) / (1 + M * k * (a + b))) _ M :=
    ((hasDerivAt_id' _).mul_const (1 + k * b)).fun_div ((((hasDerivAt_id' _).mul_const k).mul_const (a + b)).const_add 1) (by positivity)
  rw [hder.deriv]
  ring

/-- For a single cycle whose parallel stage lasts t, the ratio of simulated to wall-clock time, (Mt + b)/(t + a + b), equals the number of replicas M minus (Ma + (M − 1)b)/(t + a + b). -/
theorem cycle_time_ratio_eq_replica_number_sub_loss (M a b t : ℝ) (hM : 0 < M) (ha : 0 < a) (hb : 0 < b) (ht : 0 < t) :
    (M * t + b) / (t + a + b) = M - (M * a + (M - 1) * b) / (t + a + b) := by
  field_simp
  ring

end ParallelReplicaDynamicsForAdatomExchange
